import Mathlib

/-!
# Superheat margin of a vapour embryo on a heated wall

A heated wall carries a liquid layer of thickness l, in which the temperature falls linearly from the wall value to the bulk value. A hemispherical embryo of pure vapour sits on the mouth of a cavity of radius r, with r ≤ l. The wall is hotter than the saturation temperature T_sat by w, and the bulk liquid is colder than T_sat by u. The liquid pressure is uniform, and liquid–vapour equilibrium is taken to first order about saturation. The embryo then needs the superheat b/r, where b = 2σT_sat/(ρ_v h_fg), with surface tension σ, vapour density ρ_v and latent heat per unit mass h_fg. The margin w − (w + u)r/l − b/r is the liquid superheat at the height of the embryo's top minus this required superheat.
-/

open Real

namespace SuperheatMarginOfAVapourEmbryo

/-- The partial derivative of the margin with respect to the wall superheat w is 1 − r/l. -/
theorem deriv_margin_wall_superheat (r w u b l : ℝ) (hr : 0 < r) (hw : 0 < w) (hu : 0 < u) (hb : 0 < b) (hl : 0 < l) :
    deriv (fun w ↦ w - (w + u) * r / l - b / r) w = 1 - r / l := by
  have hder : HasDerivAt (fun w ↦ w - (w + u) * r / l - b / r) _ w :=
    ((hasDerivAt_id' _).fun_sub ((((hasDerivAt_id' _).add_const u).mul_const r).div_const l)).sub_const (b / r)
  rw [hder.deriv]
  ring

/-- The partial derivative of the margin with respect to the bulk subcooling u is −r/l. -/
theorem deriv_margin_bulk_subcooling (r w u b l : ℝ) (hr : 0 < r) (hw : 0 < w) (hu : 0 < u) (hb : 0 < b) (hl : 0 < l) :
    deriv (fun u ↦ w - (w + u) * r / l - b / r) u = (-r) / l := by
  have hder : HasDerivAt (fun u ↦ w - (w + u) * r / l - b / r) _ u :=
    (((((hasDerivAt_id' _).const_add w).mul_const r).div_const l).const_sub w).sub_const (b / r)
  rw [hder.deriv]
  ring

/-- The partial derivative of the margin with respect to the layer thickness l is (w + u)r/l². -/
theorem deriv_margin_layer_thickness (r w u b l : ℝ) (hr : 0 < r) (hw : 0 < w) (hu : 0 < u) (hb : 0 < b) (hl : 0 < l) :
    deriv (fun l ↦ w - (w + u) * r / l - b / r) l = (w + u) * r / l ^ 2 := by
  have hder : HasDerivAt (fun l ↦ w - (w + u) * r / l - b / r) _ l :=
    (((hasDerivAt_const _ ((w + u) * r)).fun_div (hasDerivAt_id' _) (by positivity)).const_sub w).sub_const (b / r)
  rw [hder.deriv]
  ring

end SuperheatMarginOfAVapourEmbryo
